import Mathlib

/-!
# Spin voltage and spin current in a diffusive channel with a spin sink

Spin diffuses along a uniform non-magnetic strip from an injector at x=0 to a sink at x=Ls, in steady state and linear response. The strip has width ws, spin relaxation time ts, sheet conductance sg and density of states nu, each spin contributing half of sg and nu; q is the elementary charge. Each spin's particle flux per width is j = −sg/(2q²)·dμ/dx, with μ its electrochemical potential; m0 is the x-derivative of the mean potential. The spin voltage is V = (μ↑−μ↓)/(2q). The spin current is I = q·ws·(j↑−j↓), called Itwo when computed from these fluxes. Both lm and ls denote the spin diffusion length √(sg·ts/(q²·nu)); Rs is the spin resistance ls/(sg·ws). Vx, Ix are V, I at x, and VL, IL their values at Ls. Js is the injected spin current. An ideal sink holds VL=0.
-/

open Real

namespace SpinVoltageAndSpinCurrentIn

/-- For the potentials μ↑, μ↓ = m0·x ± q·sinh((Ls − x)/λ), with λ = √(sg·ts/(q²·nu)), the spin current obtained from the two spin fluxes equals −sg·ws·dV/dx, where V = sinh((Ls − x)/λ). The slope m0 of the mean potential drops out. -/
theorem spin_current_eq_neg_conductance_mul_gradient_for_sinh_profile (x Ls q sg nu ts ws m0 Itwo : ℝ) (hx : 0 < x) (hLs : 0 < Ls) (hq : 0 < q) (hsg : 0 < sg)
    (hnu : 0 < nu) (hts : 0 < ts) (hws : 0 < ws) (hm0 : 0 < m0)
    (eItwo : Itwo = q * ws * ((-sg) / (2 * q ^ 2)) * (deriv (fun x ↦ m0 * x + q * sinh ((Ls - x) / √(sg * ts / (q ^ 2 * nu)))) x - deriv (fun x ↦ m0 * x - q * sinh ((Ls - x) / √(sg * ts / (q ^ 2 * nu)))) x)) :
    Itwo = (-sg) * ws * deriv (fun x ↦ sinh ((Ls - x) / √(sg * ts / (q ^ 2 * nu)))) x := by
  subst eItwo
  have hder1 : HasDerivAt (fun x ↦ m0 * x + q * sinh ((Ls - x) / √(sg * ts / (q ^ 2 * nu)))) _ x :=
    ((hasDerivAt_id' _).const_mul m0).fun_add ((((hasDerivAt_id' _).const_sub Ls).div_const (√(sg * ts / (q ^ 2 * nu)))).sinh.const_mul q)
  have hder2 : HasDerivAt (fun x ↦ m0 * x - q * sinh ((Ls - x) / √(sg * ts / (q ^ 2 * nu)))) _ x :=
    ((hasDerivAt_id' _).const_mul m0).fun_sub ((((hasDerivAt_id' _).const_sub Ls).div_const (√(sg * ts / (q ^ 2 * nu)))).sinh.const_mul q)
  have hder3 : HasDerivAt (fun x ↦ sinh ((Ls - x) / √(sg * ts / (q ^ 2 * nu)))) _ x :=
    (((hasDerivAt_id' _).const_sub Ls).div_const (√(sg * ts / (q ^ 2 * nu)))).sinh
  rw [hder1.deriv, hder2.deriv, hder3.deriv]
  field_simp
  ring

/-- For the potentials μ↑, μ↓ = m0·x ± q·sinh((Ls − x)/lm), the spin current obtained from the two spin fluxes equals cosh((Ls − x)/lm) divided by the spin resistance lm/(sg·ws). -/
theorem spin_current_of_sinh_profile_eq_cosh_div_spin_resistance (x Ls q sg nu ts ws m0 Itwo lm : ℝ) (hx : 0 < x) (hLs : 0 < Ls) (hq : 0 < q)
    (hsg : 0 < sg) (hnu : 0 < nu) (hts : 0 < ts) (hws : 0 < ws) (hm0 : 0 < m0)
    (eItwo : Itwo = q * ws * ((-sg) / (2 * q ^ 2)) * (deriv (fun x ↦ m0 * x + q * sinh ((Ls - x) / √(sg * ts / (q ^ 2 * nu)))) x - deriv (fun x ↦ m0 * x - q * sinh ((Ls - x) / √(sg * ts / (q ^ 2 * nu)))) x))
    (elm : lm = √(sg * ts / (q ^ 2 * nu))) :
    Itwo = cosh ((Ls - x) / lm) / (lm / (sg * ws)) := by
  subst elm eItwo
  have hder1 : HasDerivAt (fun x ↦ m0 * x + q * sinh ((Ls - x) / √(sg * ts / (q ^ 2 * nu)))) _ x :=
    ((hasDerivAt_id' _).const_mul m0).fun_add ((((hasDerivAt_id' _).const_sub Ls).div_const (√(sg * ts / (q ^ 2 * nu)))).sinh.const_mul q)
  have hder2 : HasDerivAt (fun x ↦ m0 * x - q * sinh ((Ls - x) / √(sg * ts / (q ^ 2 * nu)))) _ x :=
    ((hasDerivAt_id' _).const_mul m0).fun_sub ((((hasDerivAt_id' _).const_sub Ls).div_const (√(sg * ts / (q ^ 2 * nu)))).sinh.const_mul q)
  rw [hder1.deriv, hder2.deriv]
  field_simp
  ring

/-- With u = (Ls − x)/ls, the profiles V = VL·cosh u + Rs·IL·sinh u and I = IL·cosh u + (VL/Rs)·sinh u satisfy the transport equation dV/dx = −(Rs/ls)·I. -/
theorem hyperbolic_profiles_satisfy_transport_equation (x Ls ls Rs VL IL Ix : ℝ) (hx : 0 < x) (hLs : 0 < Ls) (hls : 0 < ls) (hRs : 0 < Rs)
    (hVL : 0 < VL) (hIL : 0 < IL)
    (eIx : Ix = IL * cosh ((Ls - x) / ls) + VL / Rs * sinh ((Ls - x) / ls)) :
    deriv (fun x ↦ VL * cosh ((Ls - x) / ls) + Rs * IL * sinh ((Ls - x) / ls)) x = (-Rs) / ls * Ix := by
  subst eIx
  have hder : HasDerivAt (fun x ↦ VL * cosh ((Ls - x) / ls) + Rs * IL * sinh ((Ls - x) / ls)) _ x :=
    ((((hasDerivAt_id' _).const_sub Ls).div_const ls).cosh.const_mul VL).fun_add ((((hasDerivAt_id' _).const_sub Ls).div_const ls).sinh.const_mul (Rs * IL))
  rw [hder.deriv]
  field_simp
  ring

/-- With u = (Ls − x)/ls, the profiles V = VL·cosh u + Rs·IL·sinh u and I = IL·cosh u + (VL/Rs)·sinh u satisfy the continuity equation with spin relaxation, dI/dx = −V/(Rs·ls). -/
theorem hyperbolic_profiles_satisfy_continuity_equation (x Ls ls Rs VL IL Vx : ℝ) (hx : 0 < x) (hLs : 0 < Ls) (hls : 0 < ls) (hRs : 0 < Rs)
    (hVL : 0 < VL) (hIL : 0 < IL)
    (eVx : Vx = VL * cosh ((Ls - x) / ls) + Rs * IL * sinh ((Ls - x) / ls)) :
    deriv (fun x ↦ IL * cosh ((Ls - x) / ls) + VL / Rs * sinh ((Ls - x) / ls)) x = (-Vx) / (Rs * ls) := by
  subst eVx
  have hder : HasDerivAt (fun x ↦ IL * cosh ((Ls - x) / ls) + VL / Rs * sinh ((Ls - x) / ls)) _ x :=
    ((((hasDerivAt_id' _).const_sub Ls).div_const ls).cosh.const_mul IL).fun_add ((((hasDerivAt_id' _).const_sub Ls).div_const ls).sinh.const_mul (VL / Rs))
  rw [hder.deriv]
  field_simp
  ring

/-- For the ideal-sink profile V = Rs·Js·sinh((Ls − x)/ls)/cosh(Ls/ls), the spin current −(ls/Rs)·dV/dx at the injector x = 0 equals Js. -/
theorem ideal_sink_voltage_profile_carries_injected_current (Ls ls Rs Js : ℝ) (hLs : 0 < Ls) (hls : 0 < ls) (hRs : 0 < Rs) (hJs : 0 < Js) :
    (-ls) / Rs * deriv (fun x ↦ Rs * Js * sinh ((Ls - x) / ls) / cosh (Ls / ls)) 0 = Js := by
  have hder : HasDerivAt (fun x ↦ Rs * Js * sinh ((Ls - x) / ls) / cosh (Ls / ls)) _ 0 :=
    ((((hasDerivAt_id' _).const_sub Ls).div_const ls).sinh.const_mul (Rs * Js)).div_const (cosh (Ls / ls))
  rw [hder.deriv]
  field_simp
  ring

/-- For the hyperbolic profiles of V and I with an ideal sink, VL = 0, the input resistance V(0)/I(0) equals Rs·tanh(Ls/ls). -/
theorem input_resistance_with_ideal_sink (Ls ls Rs IL : ℝ) (hLs : 0 < Ls) (hls : 0 < ls) (hRs : 0 < Rs) (hIL : 0 < IL)
    (hne : IL * cosh ((Ls - 0) / ls) + 0 / Rs * sinh ((Ls - 0) / ls) ≠ 0) :
    (0 * cosh ((Ls - 0) / ls) + Rs * IL * sinh ((Ls - 0) / ls)) / (IL * cosh ((Ls - 0) / ls) + 0 / Rs * sinh ((Ls - 0) / ls)) = Rs * tanh (Ls / ls) := by
  simp only [Real.sinh_eq, Real.cosh_eq, Real.tanh_eq_sinh_div_cosh]
  field_simp
  ring

end SpinVoltageAndSpinCurrentIn
